import Mathlib

/-!
# The B97 exchange series and PBE exchange as a first-order member

In the B97 form, the local spin-density exchange energy density is multiplied by an enhancement factor c₀ + c₁u + c₂u², a polynomial in the bounded gradient variable u = γKs²/(1 + γKs²). Here s is the reduced density gradient, gg is the scale parameter γ > 0, and KK is the constant K in |∇ρ_σ|²/ρ_σ^(8/3) = Ks², for spin density ρ_σ. Physically K = 4(6π²)^(2/3); the theorems assume only its positivity. The coefficients c₀, c₁, c₂ are k0, k1, k2.

In the two theorems on the stationary point, c₂ is negative, kk = −c₂ > 0, and the differentiation variable x stands for u. In the theorem on PBE exchange, whose enhancement factor is defined as 1 + κ − κ/(1 + μs²/κ), kk is instead κ, and mm is the gradient coefficient μ.
-/

open Real

namespace TheBExchangeSeriesAndPbe

/-- At zero density gradient, s = 0, as in the uniform gas, the second-order enhancement factor equals c₀. -/
theorem enhancement_factor_at_zero_gradient_eq_c0 (gg KK k0 k1 k2 : ℝ) (hgg : 0 < gg) (hKK : 0 < KK) (hne : 1 + gg * KK * 0 ^ 2 ≠ 0) :
    k0 + k1 * (gg * KK * 0 ^ 2 / (1 + gg * KK * 0 ^ 2)) + k2 * (gg * KK * 0 ^ 2 / (1 + gg * KK * 0 ^ 2)) ^ 2 = k0 := by
  ring

/-- For c₂ < 0, the derivative of c₀ + c₁u + c₂u² with respect to u vanishes at u = c₁/(2|c₂|). -/
theorem quadratic_enhancement_factor_stationary_point (kk k0 k1 : ℝ) (hkk : 0 < kk) :
    deriv (fun x ↦ k0 + k1 * x - kk * x ^ 2) (k1 / (2 * kk)) = 0 := by
  have hder : HasDerivAt (fun x ↦ k0 + k1 * x - kk * x ^ 2) _ (k1 / (2 * kk)) :=
    (((hasDerivAt_id' _).const_mul k1).const_add k0).fun_sub (((hasDerivAt_id' _).fun_pow 2).const_mul kk)
  rw [hder.deriv]
  grind

/-- For c₂ < 0, the value of c₀ + c₁u + c₂u² at u = c₁/(2|c₂|) is c₀ − c₁²/(4c₂). -/
theorem quadratic_enhancement_factor_value_at_stationary_point (kk k0 k1 : ℝ) (hkk : 0 < kk) (hne : 4 * (-kk) ≠ 0) :
    k0 + k1 * (k1 / (2 * kk)) - kk * (k1 / (2 * kk)) ^ 2 = k0 - k1 ^ 2 / (4 * (-kk)) := by
  field_simp
  ring

/-- For positive s, μ, κ and K, the PBE exchange enhancement factor equals the first-order series 1 + κu, with u built from the scale parameter γ = μ/(Kκ). -/
theorem pbe_enhancement_factor_eq_first_order_series (s mm kk KK : ℝ) (hs : 0 < s) (hmm : 0 < mm) (hkk : 0 < kk) (hKK : 0 < KK) :
    1 + kk - kk / (1 + mm * s ^ 2 / kk) = 1 + kk * (mm / (KK * kk) * KK * s ^ 2 / (1 + mm / (KK * kk) * KK * s ^ 2)) := by
  field_simp
  ring

end TheBExchangeSeriesAndPbe
